import Mathlib

/-!
# First-order exponents at an m-axial Lifshitz point

An n-component field with local quartic coupling u is near an m-axial Lifshitz point in d dimensions. Its propagator is G = 1/(r+p²+cc·k²+k⁴), where k and p are the wave-vector magnitudes along and across the m axes, r is temperature-like, and cc is the k² coefficient. Shells of constant p²+k⁴ are integrated out; s is the square of the uniform slow field. The expansion parameter is e = 4+m/2−d.

Taken as given to first order in e are the thermal eigenvalue y_t = 2−(n+2)e/(n+8), the anisotropy exponent θ = 1/2 and the crossover exponent φ = ν_p. The anomalous dimension is written η = a1·e², with a1 unspecified. The correlation-length exponents are ν_p = 1/y_t across and ν_k = θ/y_t along the axes. The susceptibility exponent is γ = (2−η)/y_t, the modulation wave-number exponent is β_k = ν_k/φ, and α is the specific-heat exponent.
-/

open Real

namespace FirstOrderExponentsAtAnM

/-- Completing the square in k², the inverse propagator r + p² + cc·k² + k⁴ equals r − cc²/4 + p² + (k² + cc/2)². -/
theorem inverse_propagator_completed_square (p k r cc : ℝ) (hp : 0 < p) (hk : 0 < k) :
    r + p ^ 2 + cc * k ^ 2 + k ^ 4 = r - cc ^ 2 / 4 + p ^ 2 + (k ^ 2 + cc / 2) ^ 2 := by
  ring

/-- A shell mode, with one component along the slow field and n − 1 across it, contributes [ln(1 + 12uGs) + (n − 1) ln(1 + 4uGs)]/2 to the energy. The derivative of this contribution with respect to s at s = 0 is 2(n + 2)uG. -/
theorem shell_energy_slope_in_squared_field (u G n : ℝ) (hu : 0 < u) (hG : 0 < G) (hn : 0 < n) :
    deriv (fun s ↦ (log (1 + 12 * u * G * s) + (n - 1) * log (1 + 4 * u * G * s)) / 2) 0 = 2 * (n + 2) * u * G := by
  have hder : HasDerivAt (fun s ↦ (log (1 + 12 * u * G * s) + (n - 1) * log (1 + 4 * u * G * s)) / 2) _ 0 :=
    (((((hasDerivAt_id' _).const_mul (12 * u * G)).const_add 1).log (by positivity)).fun_add (((((hasDerivAt_id' _).const_mul (4 * u * G)).const_add 1).log (by positivity)).const_mul (n - 1))).div_const 2
  rw [hder.deriv]
  ring

/-- The derivative of the perpendicular correlation-length exponent ν_p = 1/y_t with respect to e at e = 0 is (n + 2)/(4(n + 8)). -/
theorem nu_p_first_order_coefficient (n : ℝ) (hn : 0 < n) (hne : 2 - (n + 2) * 0 / (n + 8) ≠ 0) :
    deriv (fun e ↦ 1 / (2 - (n + 2) * e / (n + 8))) 0 = (n + 2) / (4 * (n + 8)) := by
  have hder : HasDerivAt (fun e ↦ 1 / (2 - (n + 2) * e / (n + 8))) _ 0 :=
    (hasDerivAt_const _ 1).fun_div ((((hasDerivAt_id' _).const_mul (n + 2)).div_const (n + 8)).const_sub 2) (by positivity)
  rw [hder.deriv]
  field_simp
  ring

/-- With θ = 1/2, the derivative of the parallel correlation-length exponent ν_k = θ/y_t with respect to e at e = 0 is (n + 2)/(8(n + 8)). -/
theorem nu_k_first_order_coefficient (n : ℝ) (hn : 0 < n) (hne : 2 - (n + 2) * 0 / (n + 8) ≠ 0) :
    deriv (fun e ↦ 1 / 2 / (2 - (n + 2) * e / (n + 8))) 0 = (n + 2) / (8 * (n + 8)) := by
  have hder : HasDerivAt (fun e ↦ 1 / 2 / (2 - (n + 2) * e / (n + 8))) _ 0 :=
    (hasDerivAt_const _ (1 / 2)).fun_div ((((hasDerivAt_id' _).const_mul (n + 2)).div_const (n + 8)).const_sub 2) (by positivity)
  rw [hder.deriv]
  field_simp
  ring

/-- For any positive a1, the derivative of the susceptibility exponent γ = (2 − a1·e²)/y_t with respect to e at e = 0 is (n + 2)/(2(n + 8)). -/
theorem gamma_first_order_coefficient (n a1 : ℝ) (hn : 0 < n) (ha1 : 0 < a1) (hne : 2 - (n + 2) * 0 / (n + 8) ≠ 0) :
    deriv (fun e ↦ (2 - a1 * e ^ 2) / (2 - (n + 2) * e / (n + 8))) 0 = (n + 2) / (2 * (n + 8)) := by
  have hder : HasDerivAt (fun e ↦ (2 - a1 * e ^ 2) / (2 - (n + 2) * e / (n + 8))) _ 0 :=
    ((((hasDerivAt_id' _).fun_pow 2).const_mul a1).const_sub 2).fun_div ((((hasDerivAt_id' _).const_mul (n + 2)).div_const (n + 8)).const_sub 2) (by positivity)
  rw [hder.deriv]
  field_simp
  ring

/-- With the first-order expressions for ν_k and φ = ν_p, the derivative of ν_k/φ + e with respect to e at e = 0 is 1. Equivalently, β_k = ν_k/φ has no term linear in e. -/
theorem beta_k_first_order_term_cancels (n : ℝ) (hn : 0 < n) (hne : 1 / 2 + (n + 2) * 0 / (4 * (n + 8)) ≠ 0) :
    deriv (fun e ↦ (1 / 4 + (n + 2) * e / (8 * (n + 8))) / (1 / 2 + (n + 2) * e / (4 * (n + 8))) + e) 0 = 1 := by
  have hder : HasDerivAt (fun e ↦ (1 / 4 + (n + 2) * e / (8 * (n + 8))) / (1 / 2 + (n + 2) * e / (4 * (n + 8))) + e) _ 0 :=
    (((((hasDerivAt_id' _).const_mul (n + 2)).div_const (8 * (n + 8))).const_add (1 / 4)).fun_div ((((hasDerivAt_id' _).const_mul (n + 2)).div_const (4 * (n + 8))).const_add (1 / 2)) (by positivity)).fun_add (hasDerivAt_id' _)
  rw [hder.deriv]
  field_simp
  ring

/-- With the first-order expressions α = (4 − n)e/(2(n + 8)) and ν_p = 1/2 + (n + 2)e/(4(n + 8)), the two sides of the hyperscaling law differ by 2 − α − ν_p(4 − e) = (n + 2)e²/(4(n + 8)). -/
theorem truncated_hyperscaling_defect_is_second_order (e n : ℝ) (he : 0 < e) (hn : 0 < n) :
    2 - (4 - n) * e / (2 * (n + 8)) - (1 / 2 + (n + 2) * e / (4 * (n + 8))) * (4 - e) = (n + 2) * e ^ 2 / (4 * (n + 8)) := by
  field_simp
  ring

end FirstOrderExponentsAtAnM
